import Mathlib

/-!
# Where a tilted grinding wheel's edge crosses a rotating wafer

A wafer rotates on a flat chuck under a rigid, slightly tilted grinding wheel. The cutting edge is a circle of radius R and zero width that crosses the wafer axis, and this crossing is the origin. The coordinate x runs parallel to the chuck towards the wheel centre, y runs parallel to the chuck and perpendicular to x, and z is the height along the wafer axis. The edge lies in the plane z = a·x + b·y, so a and b are its slopes along x and y. The wheel centre is at (xc, 0, a·xc). Because the edge passes through the origin, R² = xc²(1 + a²). The distance from the wafer axis is r, with r² = x² + y². For a level wheel, the edge seen from above is the circle (x − R)² + y² = R².
-/

open Real

namespace WhereATiltedGrindingWheelS

/-- For positive a, b, x, y and xc, the squared distance from the wheel centre to the point of the wheel plane at (x, y), minus the squared edge radius xc²(1 + a²), equals x² + y² − 2·x·xc plus the product (a·x + b·y)(a·x + b·y − 2·a·xc), which is of second order in the slopes. -/
theorem tilted_edge_equation_expanded (a b x y xc : ℝ) (ha : 0 < a) (hb : 0 < b) (hx : 0 < x) (hy : 0 < y) (hxc : 0 < xc) :
    (x - xc) ^ 2 + y ^ 2 + (a * (x - xc) + b * y) ^ 2 - xc ^ 2 * (1 + a ^ 2) = x ^ 2 + y ^ 2 - 2 * x * xc + (a * x + b * y) * (a * x + b * y - 2 * a * xc) := by
  ring

/-- For positive r and R, the values x = r²/(2R) and y² = r²(1 − r²/(4R²)) for a crossing at distance r from the wafer axis satisfy the equation (x − R)² + y² = R² of the level wheel's edge. -/
theorem crossing_at_radius_satisfies_level_edge_equation (r R : ℝ) (hr : 0 < r) (hR : 0 < R) :
    (r ^ 2 / (2 * R) - R) ^ 2 + r ^ 2 * (1 - r ^ 2 / (4 * R ^ 2)) = R ^ 2 := by
  field_simp
  ring

end WhereATiltedGrindingWheelS
